import Mathlib

/-!
# Hydrogen coverage and release on dihydride–monohydride (100) surfaces

On a hydrogen-saturated (100) surface of silicon or germanium, a monohydride dimer has two surface atoms and two hydrogen atoms, and a dihydride unit has one surface atom and two hydrogen atoms. The number of dihydride units per dimer is m, and theta is the coverage, in hydrogen atoms per surface atom. On complete decay to monohydride, every surface atom keeps one hydrogen atom; frel is the fraction of the initial hydrogen that is released.

In a surface of two phases, s is the area fraction of 3×1 domains (one dihydride unit per dimer), and the rest is 2×1 (dimers only). The domains consist of whole cells, equal areas hold equal numbers of surface atoms, and boundaries add no atoms or hydrogen. The mean number of dihydride units per dimer is then 2s/(3 − s).
-/

open Real

namespace HydrogenCoverageAndReleaseOnDihydride

/-- The number of dihydride units per dimer is obtained from the coverage θ as 2(θ − 1)/(2 − θ). -/
theorem dihydride_dimer_ratio_from_coverage (m theta : ℝ) (hm : 0 < m) (hne : 2 - theta ≠ 0) (etheta : theta = (2 + 2 * m) / (2 + m)) :
    2 * (theta - 1) / (2 - theta) = m := by
  subst etheta
  field_simp
  ring

/-- The fraction of hydrogen released on complete decay to monohydride equals one minus the reciprocal of the initial coverage. -/
theorem released_fraction_from_coverage (m frel theta : ℝ) (hm : 0 < m) (efrel : frel = m / (2 + 2 * m))
    (etheta : theta = (2 + 2 * m) / (2 + m)) :
    1 - 1 / theta = frel := by
  subst etheta efrel
  field_simp
  ring

/-- With the mean ratio 2s/(3 − s) of the two-phase surface in place of m, the coverage formula (2 + 2m)/(2 + m) gives 1 + s/3. -/
theorem mixed_phase_coverage_from_mean_ratio (s : ℝ) (hs : 0 < s) (hne : 2 + 2 * s / (3 - s) ≠ 0) (hne1 : 3 - s ≠ 0) :
    (2 + 2 * (2 * s / (3 - s))) / (2 + 2 * s / (3 - s)) = 1 + s / 3 := by
  field_simp
  ring

/-- With the mean ratio 2s/(3 − s) of the two-phase surface in place of m, the formula m/(2 + 2m) for the released fraction gives s/(3 + s). -/
theorem mixed_phase_released_fraction_from_mean_ratio (s : ℝ) (hs : 0 < s) (hne : 2 + 2 * (2 * s / (3 - s)) ≠ 0) (hne1 : 3 - s ≠ 0) :
    2 * s / (3 - s) / (2 + 2 * (2 * s / (3 - s))) = s / (3 + s) := by
  grind

end HydrogenCoverageAndReleaseOnDihydride
